import Mathlib

/-!
# Induced mass tensor of a particle in a harmonic tweezer

A quantum system following slowly moving coordinates in a nondegenerate level n adds to their mass the tensor κ_ab = 2ħ² Re Σ_{k≠n} ⟨n|∂_aH|k⟩⟨k|∂_bH|n⟩/(E_k − E_n)³. Here the system is a particle in a one-dimensional harmonic well centred at R, with H = p²/2m + ½mω²y², y = x − R and E_n = ħω(n + ½). The slow coordinates are R and ω, with ∂H/∂R = −mω²y and ∂H/∂ω = mωy².

The formula for κ and the oscillator matrix elements are taken as given: |⟨k|y|n⟩|² is ħ/(2mω) times n + 1 or n for k = n ± 1, and |⟨k|y²|n⟩|² is (ħ/(2mω))² times (n + 1)(n + 2) or n(n − 1) for k = n ± 2.

In the theorems, hb is ħ, ms the particle mass m, oms the angular frequency ω (all positive), and n the level number, treated as a real variable.
-/

open Real

namespace InducedMassTensorOfAParticle

/-- The sum for κ_RR, the induced mass of the trap centre, over the levels n + 1 and n − 1 with energy differences ħω and −ħω, equals the particle mass m for every n. -/
theorem induced_mass_sum_for_trap_centre_eq_particle_mass (hb ms oms n : ℝ) (hhb : 0 < hb) (hms : 0 < ms) (homs : 0 < oms)
    (hne : ((-hb) * oms) ^ 3 ≠ 0) :
    2 * hb ^ 2 * (ms * oms ^ 2) ^ 2 * (hb / (2 * ms * oms)) * ((n + 1) / (hb * oms) ^ 3 + n / ((-hb) * oms) ^ 3) = ms := by
  field_simp
  ring

/-- The sum for κ_ωω, the induced mass component of the trap frequency, over the levels n + 2 and n − 2 with energy differences 2ħω and −2ħω, equals (2n + 1)ħ/(8ω³). -/
theorem induced_mass_sum_for_trap_frequency_closed_form (hb ms oms n : ℝ) (hhb : 0 < hb) (hms : 0 < ms) (homs : 0 < oms)
    (hne : ((-2) * hb * oms) ^ 3 ≠ 0) :
    2 * hb ^ 2 * (ms * oms) ^ 2 * (hb / (2 * ms * oms)) ^ 2 * ((n + 1) * (n + 2) / (2 * hb * oms) ^ 3 + n * (n - 1) / ((-2) * hb * oms) ^ 3) = (2 * n + 1) * hb / (8 * oms ^ 3) := by
  field_simp
  ring

end InducedMassTensorOfAParticle
